import Mathlib

/-!
# Sensitivity of feedback spin initialisation to reading errors

An electron spin in a quantum dot is initialised to spin down by repeated cycles. In each cycle an ancilla takes up the spin's state and is read, and a microwave pulse that can flip the spin is applied only after the record “up”. The symbol f is the probability that a spin that is down gives the record “up”, and m is the probability that a spin that is up gives the record “down”. Both are the same in every cycle, errors of different cycles are independent, the spin does not relax, and the pulse has a nonzero probability of flipping the spin. The probability of finding the spin up after a cycle then has the fixed point f / (1 − m + f), with m < 1. The theorems concern the derivatives of this expression.
-/

open Real

namespace SensitivityOfFeedbackSpinInitialisationTo

/-- The derivative of the fixed-point spin-up probability f / (1 − m + f) with respect to the false-up probability f, at constant miss probability m, is (1 − m) / (1 − m + f)². -/
theorem deriv_fixed_point_wrt_false_up_probability (m f : ℝ) (hm : 0 < m) (hf : 0 < f) (hne : 1 - m + f ≠ 0) (hne1 : (1 - m + f) ^ 2 ≠ 0) :
    deriv (fun f ↦ f / (1 - m + f)) f = (1 - m) / (1 - m + f) ^ 2 := by
  have hder : HasDerivAt (fun f ↦ f / (1 - m + f)) _ f :=
    (hasDerivAt_id' _).fun_div ((hasDerivAt_id' _).const_add (1 - m)) hne
  rw [hder.deriv]
  ring

/-- The derivative of the fixed-point spin-up probability f / (1 − m + f) with respect to the miss probability m, at constant false-up probability f, is f / (1 − m + f)². -/
theorem deriv_fixed_point_wrt_miss_probability (m f : ℝ) (hm : 0 < m) (hf : 0 < f) (hne : 1 - m + f ≠ 0) (hne1 : (1 - m + f) ^ 2 ≠ 0) :
    deriv (fun m ↦ f / (1 - m + f)) m = f / (1 - m + f) ^ 2 := by
  have hder : HasDerivAt (fun m ↦ f / (1 - m + f)) _ m :=
    (hasDerivAt_const _ f).fun_div (((hasDerivAt_id' _).const_sub 1).add_const f) hne
  rw [hder.deriv]
  ring

end SensitivityOfFeedbackSpinInitialisationTo
